import Mathlib

/-!
# Dissociative adsorption of Cl₂ on a row of four silicon dangling bonds

A row of four equivalent silicon dangling bonds with open ends is initially empty. Each site binds at most one Cl atom. Cl₂ dissociates onto two adjacent vacant sites, each such pair reacting independently at the same constant rate w. Atoms neither diffuse nor desorb, and no silicon is removed.

The variable t is the dimensionless time, w times the elapsed time, and derivatives are taken with respect to t. P0 is the probability that the row is empty, Pe that just one end pair (either of the two) is filled, Pm that just the middle pair is filled, and Pf that the row is full. The model's rate equations are dP0/dt = −3·P0, dPe/dt = 2·P0 − Pe, dPm/dt = P0 and dPf/dt = Pe. The theorems check explicit expressions against these equations and evaluate the coverage cov4, the mean fraction of occupied sites.
-/

open Real

namespace DissociativeAdsorptionOfClOnA

/-- For t > 0, the probability of the empty row, P0 = exp(−3t), satisfies dP0/dt = −3·P0. -/
theorem empty_row_probability_satisfies_rate_equation (t P0 : ℝ) (ht : 0 < t) (eP0 : P0 = exp ((-3) * t)) :
    deriv (fun t ↦ exp ((-3) * t)) t = (-3) * P0 := by
  subst eP0
  have hder : HasDerivAt (fun t ↦ exp ((-3) * t)) _ t :=
    ((hasDerivAt_id' _).const_mul (-3)).exp
  rw [hder.deriv]
  ring

/-- For t > 0, the probability that just one end pair is filled, Pe = exp(−t) − exp(−3t), satisfies dPe/dt = 2·P0 − Pe, where P0 = exp(−3t). -/
theorem end_pair_probability_satisfies_rate_equation (t P0 Pe : ℝ) (ht : 0 < t) (eP0 : P0 = exp ((-3) * t))
    (ePe : Pe = exp (-t) - exp ((-3) * t)) :
    deriv (fun t ↦ exp (-t) - exp ((-3) * t)) t = 2 * P0 - Pe := by
  subst ePe eP0
  have hder : HasDerivAt (fun t ↦ exp (-t) - exp ((-3) * t)) _ t :=
    (hasDerivAt_id' _).fun_neg.exp.fun_sub ((hasDerivAt_id' _).const_mul (-3)).exp
  rw [hder.deriv]
  ring

/-- For t > 0, the probability that just the middle pair is filled, (1 − exp(−3t))/3, has derivative P0 = exp(−3t) with respect to t. -/
theorem middle_pair_probability_satisfies_rate_equation (t P0 : ℝ) (ht : 0 < t) (eP0 : P0 = exp ((-3) * t)) :
    deriv (fun t ↦ (1 - exp ((-3) * t)) / 3) t = P0 := by
  subst eP0
  have hder : HasDerivAt (fun t ↦ (1 - exp ((-3) * t)) / 3) _ t :=
    (((hasDerivAt_id' _).const_mul (-3)).exp.const_sub 1).div_const 3
  rw [hder.deriv]
  ring

/-- For t > 0, the probability of the full row, written as one minus the explicit probabilities of the empty, end-pair and middle-pair states, has derivative Pe = exp(−t) − exp(−3t) with respect to t. -/
theorem full_row_probability_satisfies_rate_equation (t Pe : ℝ) (ht : 0 < t) (ePe : Pe = exp (-t) - exp ((-3) * t)) :
    deriv (fun t ↦ 1 - exp ((-3) * t) - (exp (-t) - exp ((-3) * t)) - (1 - exp ((-3) * t)) / 3) t = Pe := by
  subst ePe
  have hder : HasDerivAt (fun t ↦ 1 - exp ((-3) * t) - (exp (-t) - exp ((-3) * t)) - (1 - exp ((-3) * t)) / 3) _ t :=
    ((((hasDerivAt_id' _).const_mul (-3)).exp.const_sub 1).fun_sub ((hasDerivAt_id' _).fun_neg.exp.fun_sub ((hasDerivAt_id' _).const_mul (-3)).exp)).fun_sub ((((hasDerivAt_id' _).const_mul (-3)).exp.const_sub 1).div_const 3)
  rw [hder.deriv]
  ring

/-- With the explicit expressions for P0, Pe and Pm, and Pf = 1 − P0 − Pe − Pm, the coverage (Pe + Pm)/2 + Pf equals cov4 = 5/6 − exp(−t)/2 − exp(−3t)/3 for t > 0. -/
theorem four_site_coverage_closed_form (t Pe P0 Pm Pf cov4 : ℝ) (ht : 0 < t) (ePe : Pe = exp (-t) - exp ((-3) * t))
    (eP0 : P0 = exp ((-3) * t)) (ePm : Pm = (1 - exp ((-3) * t)) / 3)
    (ePf : Pf = 1 - P0 - Pe - Pm) (ecov4 : cov4 = 5 / 6 - exp (-t) / 2 - exp ((-3) * t) / 3) :
    (Pe + Pm) / 2 + Pf = cov4 := by
  subst ecov4 ePf ePm eP0 ePe
  ring

end DissociativeAdsorptionOfClOnA
